import Mathlib

/-!
# Cascade mixing of a fluorine sheet: symmetric jumps and an exponential damage profile

A thin, dilute sheet of fluorine lies in an oxide that is being sputtered by ions. The ions displace the fluorine atoms in independent random jumps, distributed symmetrically in depth, at a rate proportional to the damage energy deposited per unit depth at the point of departure. Thermal diffusion and loss at the surface are neglected. Here z is an atom's displacement in the rigid frame of the oxide, positive into the solid, and xi > 0 is the magnitude of one jump along the depth, which takes z to z + xi or z − xi with equal probability. As a model, the damage profile is taken proportional to exp(−x/Ls), where x is the depth below the current surface and Ls > 0 is the decay length.
-/

open Real

namespace CascadeMixingOfAFluorineSheet

/-- Averaged over the two equally likely jumps +xi and −xi, the squared displacement z² of an atom increases by xi², whatever z is. -/
theorem symmetric_jump_mean_change_of_squared_displacement (xi z : ℝ) (hxi : 0 < xi) :
    ((z + xi) ^ 2 + (z - xi) ^ 2) / 2 - z ^ 2 = xi ^ 2 := by
  ring

/-- Averaged over the two equally likely jumps +xi and −xi, the cubed displacement z³ of an atom changes by 3·z·xi². -/
theorem symmetric_jump_mean_change_of_cubed_displacement (xi z : ℝ) (hxi : 0 < xi) :
    ((z + xi) ^ 3 + (z - xi) ^ 3) / 2 - z ^ 3 = 3 * z * xi ^ 2 := by
  ring

/-- At any depth x > 0, the derivative of the exponential damage profile exp(−x/Ls) with respect to x, divided by the profile itself, equals −1/Ls. -/
theorem relative_gradient_of_exponential_damage_profile (Ls x : ℝ) (hLs : 0 < Ls) (hx : 0 < x) :
    deriv (fun x ↦ exp ((-x) / Ls)) x / exp ((-x) / Ls) = (-1) / Ls := by
  have hder : HasDerivAt (fun x ↦ exp ((-x) / Ls)) _ x :=
    ((hasDerivAt_id' _).fun_neg.div_const Ls).exp
  rw [hder.deriv]
  field_simp

end CascadeMixingOfAFluorineSheet
